import Mathlib

/-!
# Absorption of a thin conducting sheet, and sheet resistance and intensity from two power readings

A plane wave of intensity S falls normally on an electrically thin ohmic sheet in vacuum, whose polarisation current is neglected. With sheet resistance rs, vacuum impedance zz and x = zz/rs, the absorbed and transmitted fractions are taken as A = 4x/(2+x)² and T = 4/(2+x)². The absorbed and transmitted powers per area are pa = A·S and pt = T·S, so x = pa/pt. Put p = 2x/(2+x) and q = (2−x)/(2+x) = 1−p. For small independent relative errors of pa and pt with variances va and vt, ln rs and ln S have first-order variances U = va+vt and V = p²·va+q²·vt, and covariance C = q·vt−p·va. The symbol w means q in the absorption inversion theorem, but p in the covariance theorem. Each derivative is taken with respect to the variable multiplying it (rs, pa or pt).
-/

open Real

namespace AbsorptionOfAThinConductingSheet

/-- For x > 0, the absorbed fraction 4x/(2+x)² equals (1 − q²)/2, where q = (2−x)/(2+x). -/
theorem absorbed_fraction_eq_half_one_sub_q_sq (x : ℝ) (hx : 0 < x) :
    4 * x / (2 + x) ^ 2 = (1 - ((2 - x) / (2 + x)) ^ 2) / 2 := by
  field_simp
  ring

/-- For a positive value w of q, inserting x = 2(1−w)/(1+w) into the absorbed fraction 4x/(2+x)², with its denominator nonzero, gives (1 − w²)/2. -/
theorem absorption_inversion_reproduces_absorbed_fraction (w : ℝ) (hw : 0 < w) (hne : (2 + 2 * (1 - w) / (1 + w)) ^ 2 ≠ 0) :
    4 * (2 * (1 - w) / (1 + w)) / (2 + 2 * (1 - w) / (1 + w)) ^ 2 = (1 - w ^ 2) / 2 := by
  field_simp
  ring

/-- The logarithmic derivative d ln T/d ln rs of the transmitted fraction with respect to the sheet resistance equals p = 2x/(2+x), where x = zz/rs. -/
theorem log_deriv_transmission_wrt_sheet_resistance_eq_p (rs zz : ℝ) (hrs : 0 < rs) (hzz : 0 < zz) :
    rs * deriv (fun rs ↦ log (4 / (2 + zz / rs) ^ 2)) rs = 2 * (zz / rs) / (2 + zz / rs) := by
  have hder : HasDerivAt (fun rs ↦ log (4 / (2 + zz / rs) ^ 2)) _ rs :=
    ((hasDerivAt_const _ 4).fun_div ((((hasDerivAt_const _ zz).fun_div (hasDerivAt_id' _) (by positivity)).const_add 2).fun_pow 2) (by positivity)).log (by positivity)
  rw [hder.deriv]
  grind

/-- For positive readings pa and pt, the intensity pt/T, with T evaluated at x = pa/pt, equals (2·pt + pa)²/(4·pt). -/
theorem intensity_from_absorbed_and_transmitted_power (pa pt : ℝ) (hpa : 0 < pa) (hpt : 0 < pt) :
    pt * (2 + pa / pt) ^ 2 / 4 = (2 * pt + pa) ^ 2 / (4 * pt) := by
  field_simp

/-- For the inferred intensity S = (2·pt + pa)²/(4·pt), the logarithmic derivative ∂ ln S/∂ ln pa at fixed pt equals p = 2x/(2+x), where x = pa/pt. -/
theorem log_deriv_intensity_wrt_absorbed_power_eq_p (pa pt : ℝ) (hpa : 0 < pa) (hpt : 0 < pt) :
    pa * deriv (fun pa ↦ log ((2 * pt + pa) ^ 2 / (4 * pt))) pa = 2 * (pa / pt) / (2 + pa / pt) := by
  have hder : HasDerivAt (fun pa ↦ log ((2 * pt + pa) ^ 2 / (4 * pt))) _ pa :=
    ((((hasDerivAt_id' _).const_add (2 * pt)).fun_pow 2).div_const (4 * pt)).log (by positivity)
  rw [hder.deriv]
  field_simp
  ring

/-- For the inferred intensity S = (2·pt + pa)²/(4·pt), the logarithmic derivative ∂ ln S/∂ ln pt at fixed pa equals q = (2−x)/(2+x), where x = pa/pt. -/
theorem log_deriv_intensity_wrt_transmitted_power_eq_q (pa pt : ℝ) (hpa : 0 < pa) (hpt : 0 < pt) :
    pt * deriv (fun pt ↦ log ((2 * pt + pa) ^ 2 / (4 * pt))) pt = (2 - pa / pt) / (2 + pa / pt) := by
  have hder : HasDerivAt (fun pt ↦ log ((2 * pt + pa) ^ 2 / (4 * pt))) _ pt :=
    (((((hasDerivAt_id' _).const_mul 2).add_const pa).fun_pow 2).fun_div ((hasDerivAt_id' _).const_mul 4) (by positivity)).log (by positivity)
  rw [hder.deriv]
  field_simp
  ring

/-- With p = w > 0 and q = 1 − w, the determinant U·V − C² of the first-order covariance matrix of ln rs and ln S equals va·vt, the product of the variances of the relative reading errors. -/
theorem covariance_determinant_eq_product_of_reading_variances (w va vt : ℝ) (hw : 0 < w) (hva : 0 < va) (hvt : 0 < vt) :
    (va + vt) * (w ^ 2 * va + (1 - w) ^ 2 * vt) - ((1 - w) * vt - w * va) ^ 2 = va * vt := by
  ring

end AbsorptionOfAThinConductingSheet
